import Mathlib

/-!
# Series loss and power matching of a Schottky detector

A Schottky diode detects a small RF signal of angular frequency om. Its junction is modelled as a differential resistance y in parallel with a capacitance cj, fed through a series resistance rs. In this linear circuit, the RF power lost in rs, divided by the RF power taken by the junction, is rs/y + om²·cj²·rs·y.

For the connection to an RF source, the impedance of the whole diode is written as zr − j·zx, where zr is its real part and zx the magnitude of its capacitive reactance. The source has the real impedance zs. The reflected fraction of the available power is the squared magnitude of (zr − j·zx − zs)/(zr − j·zx + zs). All these quantities are positive.
-/

open Real

namespace SeriesLossAndPowerMatchingOf

/-- The ratio of the power lost in the series resistance to the power taken by the junction equals rs times the square of 1/√y − om·cj·√y, plus 2·om·cj·rs. -/
theorem series_loss_ratio_eq_square_add_two_om_cj_rs (y rs cj om : ℝ) (hy : 0 < y) (hrs : 0 < rs) (hcj : 0 < cj) (hom : 0 < om) :
    rs / y + om ^ 2 * cj ^ 2 * rs * y = rs * (1 / √y - om * cj * √y) ^ 2 + 2 * om * cj * rs := by
  field_simp
  rw [Real.sq_sqrt (by positivity)]
  ring

/-- One minus the reflected fraction of the available power equals four times the source resistance times the real part of the diode impedance, divided by the squared magnitude of the sum of the two impedances. -/
theorem one_sub_reflected_fraction_eq_delivered_fraction (zr zx zs : ℝ) (hzr : 0 < zr) (hzx : 0 < zx) (hzs : 0 < zs) :
    1 - ((zr - zs) ^ 2 + zx ^ 2) / ((zr + zs) ^ 2 + zx ^ 2) = 4 * zs * zr / ((zr + zs) ^ 2 + zx ^ 2) := by
  field_simp
  ring

end SeriesLossAndPowerMatchingOf
